import Mathlib

/-!
# Cancelling viscous drag flow under a land in spatial atomic layer deposition

In spatial atomic layer deposition a substrate moves at speed U beneath a land, a stationary flat face of length w, across a gap of height h. The gas is Newtonian with viscosity mu; its flow is steady, incompressible and developed, without wall slip. At height y above the substrate its velocity is uprof = U(1 − y/h) − G·y(h − y)/(2·mu). Here G = dp/dx = Δp/w, x points forward along the substrate's motion, and Δp is downstream minus upstream pressure. The net flow per unit width is U·h/2 − Ks·Δp, with conductance Ks = h³/(12·mu·w). It vanishes when Δp equals the cancellation pressure dps = 6·mu·U·w/h². The reduced height is eta = y/h and the pressure ratio is Pr = Δp/dps. In the thin-gap estimates for a contoured land and compressible gas, h is a reference gap and rh a reference density.
-/

open Real

namespace CancellingViscousDragFlowUnderA

/-- The quadratic G·y²/(2·mu) + C₁·y + C₂ with C₁ = −U/h − G·h/(2·mu) and C₂ = U equals uprof, the sum of a linear drag part and a parabolic pressure-driven part. -/
theorem quadratic_profile_eq_couette_plus_poiseuille (y h U mu G uprof : ℝ) (hy : 0 < y) (hh : 0 < h) (hU : 0 < U) (hmu : 0 < mu) (hG : 0 < G)
    (euprof : uprof = U * (1 - y / h) - G * y * (h - y) / (2 * mu)) :
    G * y ^ 2 / (2 * mu) + ((-U) / h - G * h / (2 * mu)) * y + U = uprof := by
  subst euprof
  ring

/-- At the substrate, y = 0, the velocity profile takes the value U. -/
theorem velocity_at_substrate_eq_substrate_speed (h U mu G : ℝ) (hh : 0 < h) (hU : 0 < U) (hmu : 0 < mu) (hG : 0 < G) :
    U * (1 - 0 / h) - G * 0 * (h - 0) / (2 * mu) = U := by
  ring

/-- At the land, y = h, the velocity profile vanishes. The equation is written with U added to both sides. -/
theorem velocity_at_land_eq_zero (h U mu G : ℝ) (hh : 0 < h) (hU : 0 < U) (hmu : 0 < mu) (hG : 0 < G) :
    U * (1 - h / h) - G * h * (h - h) / (2 * mu) + U = U := by
  field_simp
  ring

/-- The drag flow U·h/2 divided by the conductance Ks equals the cancellation pressure 6·mu·U·w/h². -/
theorem drag_flow_div_conductance_eq_cancellation_pressure (h w U mu Ks dps : ℝ) (hh : 0 < h) (hw : 0 < w) (hU : 0 < U) (hmu : 0 < mu)
    (eKs : Ks = h ^ 3 / (12 * mu * w)) (edps : dps = 6 * mu * U * w / h ^ 2) :
    U * h / (2 * Ks) = dps := by
  subst edps eKs
  field_simp
  ring

/-- For the pressure gradient Pr·dps/w, the velocity at height eta·h factors as U(1 − eta)(1 − 3·Pr·eta). -/
theorem velocity_profile_in_reduced_variables (h w U mu eta Pr dps : ℝ) (hh : 0 < h) (hw : 0 < w) (hU : 0 < U) (hmu : 0 < mu)
    (heta : 0 < eta) (hPr : 0 < Pr) (edps : dps = 6 * mu * U * w / h ^ 2) :
    U * (1 - eta * h / h) - Pr * dps / w * (eta * h) * (h - eta * h) / (2 * mu) = U * (1 - eta) * (1 - 3 * Pr * eta) := by
  subst edps
  field_simp
  ring

/-- At the cancellation pressure, the derivative of the velocity with respect to y vanishes at y = 2h/3. The equation is written with U/h added to both sides. -/
theorem velocity_stationary_at_two_thirds_gap_at_cancellation (h w U mu : ℝ) (hh : 0 < h) (hw : 0 < w) (hU : 0 < U) (hmu : 0 < mu) :
    deriv (fun y ↦ U * (1 - y / h) - 6 * mu * U * w / h ^ 2 / w * y * (h - y) / (2 * mu)) (2 * h / 3) + U / h = U / h := by
  have hder : HasDerivAt (fun y ↦ U * (1 - y / h) - 6 * mu * U * w / h ^ 2 / w * y * (h - y) / (2 * mu)) _ (2 * h / 3) :=
    ((((hasDerivAt_id' _).div_const h).const_sub 1).const_mul U).fun_sub ((((hasDerivAt_id' _).const_mul (6 * mu * U * w / h ^ 2 / w)).fun_mul ((hasDerivAt_id' _).const_sub h)).div_const (2 * mu))
  rw [hder.deriv]
  field_simp
  ring

/-- At the cancellation pressure, the velocity at y = 2h/3 is −U/3, directed against the motion of the substrate. -/
theorem backflow_velocity_at_two_thirds_gap_at_cancellation (h w U mu : ℝ) (hh : 0 < h) (hw : 0 < w) (hU : 0 < U) (hmu : 0 < mu) :
    U * (1 - 2 * h / 3 / h) - 6 * mu * U * w / h ^ 2 / w * (2 * h / 3) * (h - 2 * h / 3) / (2 * mu) = (-U) / 3 := by
  field_simp
  ring

/-- At the cancellation pressure, the shear stress, mu times the derivative of the velocity with respect to y, equals mu·U·(6·eta − 4)/h at height eta·h. -/
theorem shear_stress_profile_at_cancellation (h w U mu eta : ℝ) (hh : 0 < h) (hw : 0 < w) (hU : 0 < U) (hmu : 0 < mu) (heta : 0 < eta) :
    mu * deriv (fun y ↦ U * (1 - y / h) - 6 * mu * U * w / h ^ 2 / w * y * (h - y) / (2 * mu)) (eta * h) = mu * U * (6 * eta - 4) / h := by
  have hder : HasDerivAt (fun y ↦ U * (1 - y / h) - 6 * mu * U * w / h ^ 2 / w * y * (h - y) / (2 * mu)) _ (eta * h) :=
    ((((hasDerivAt_id' _).div_const h).const_sub 1).const_mul U).fun_sub ((((hasDerivAt_id' _).const_mul (6 * mu * U * w / h ^ 2 / w)).fun_mul ((hasDerivAt_id' _).const_sub h)).div_const (2 * mu))
  rw [hder.deriv]
  field_simp
  ring

/-- At the cancellation pressure, the forward force of the substrate on the gas per unit width, minus the shear stress at y = 0 times w, equals 4·mu·U·w/h. -/
theorem substrate_force_on_gas_at_cancellation (h w U mu : ℝ) (hh : 0 < h) (hw : 0 < w) (hU : 0 < U) (hmu : 0 < mu) :
    (-(mu * deriv (fun y ↦ U * (1 - y / h) - 6 * mu * U * w / h ^ 2 / w * y * (h - y) / (2 * mu)) 0)) * w = 4 * mu * U * w / h := by
  have hder : HasDerivAt (fun y ↦ U * (1 - y / h) - 6 * mu * U * w / h ^ 2 / w * y * (h - y) / (2 * mu)) _ 0 :=
    ((((hasDerivAt_id' _).div_const h).const_sub 1).const_mul U).fun_sub ((((hasDerivAt_id' _).const_mul (6 * mu * U * w / h ^ 2 / w)).fun_mul ((hasDerivAt_id' _).const_sub h)).div_const (2 * mu))
  rw [hder.deriv]
  field_simp
  ring

/-- At the cancellation pressure, the forward force of the land on the gas per unit width, the shear stress at y = h times w, equals 2·mu·U·w/h. -/
theorem land_force_on_gas_at_cancellation (h w U mu : ℝ) (hh : 0 < h) (hw : 0 < w) (hU : 0 < U) (hmu : 0 < mu) :
    mu * deriv (fun y ↦ U * (1 - y / h) - 6 * mu * U * w / h ^ 2 / w * y * (h - y) / (2 * mu)) h * w = 2 * mu * U * w / h := by
  have hder : HasDerivAt (fun y ↦ U * (1 - y / h) - 6 * mu * U * w / h ^ 2 / w * y * (h - y) / (2 * mu)) _ h :=
    ((((hasDerivAt_id' _).div_const h).const_sub 1).const_mul U).fun_sub ((((hasDerivAt_id' _).const_mul (6 * mu * U * w / h ^ 2 / w)).fun_mul ((hasDerivAt_id' _).const_sub h)).div_const (2 * mu))
  rw [hder.deriv]
  field_simp
  ring

/-- The inertial scale rh·U²/w divided by the cross-gap viscous scale mu·U/h² equals the aspect ratio h/w times the Reynolds number rh·U·h/mu. -/
theorem inertial_to_viscous_scale_eq_aspect_ratio_mul_reynolds (h w U mu rh : ℝ) (hh : 0 < h) (hw : 0 < w) (hU : 0 < U) (hmu : 0 < mu) (hrh : 0 < rh) :
    rh * U ^ 2 / w / (mu * U / h ^ 2) = h / w * (rh * U * h / mu) := by
  field_simp

/-- The streamwise viscous scale mu·U/w² divided by the cross-gap viscous scale mu·U/h² equals the square of the aspect ratio h/w. -/
theorem streamwise_to_cross_gap_viscous_scale_eq_aspect_ratio_sq (h w U mu : ℝ) (hh : 0 < h) (hw : 0 < w) (hU : 0 < U) (hmu : 0 < mu) :
    mu * U / w ^ 2 / (mu * U / h ^ 2) = (h / w) ^ 2 := by
  field_simp

end CancellingViscousDragFlowUnderA
